import Mathlib

/-!
# Coupled-cluster energy and mean inverse radius of a two-electron ion in a two-orbital model

Two electrons around nuclear charge Z are modelled by coupled-cluster theory (atomic units) in two s orbitals R₁, R₂ with exponent ζ (zs); r is the radius, p2 is R₂ at ζ=1. The coupling g (ga) is 1/(16ζ), the detuning x (xa) is (Z−5/16−ζ)/ζ, and s=σ=√(2/3).

With singles and doubles amplitudes t1, t2, set cc=c=t2+t1²/2 and Nn=1+t1²+c². The energy is ζ²(ε−1−2x), where ε=−σx·t1+2gc. The residuals, zero at a solution, are
Ω₁ = −σx+(2/3−ε)t1−σ(x+g)c,
Ω₂ = 2g−σ(x+g)t1+(4/3−3g−ε)c−t1·Ω₁.

Multipliers lam1, lam2 define the Lagrangian L=ε+lam1·Ω₁+lam2·Ω₂. The mean inverse radius per electron ρ obeys the Hellmann–Feynman formula ρ/ζ=1−½∂L/∂x, at fixed g, amplitudes and multipliers; rhoC is ρ/ζ with the multipliers eliminated.

At g=0, tFree is t1 and rhoFree is ρ/ζ, with ww=√(1+3x²). At x=0, cSer and epSer are truncated series of c and ε; L10 and L11 are L with first-order amplitudes and, respectively, zeroth- and first-order multipliers.
-/

open Real

namespace CoupledClusterEnergyAndMeanInverse

/-- At ζ = 1 and any radius r > 0, the derivative of R₁ = 2ζ^(3/2) exp(−ζr) with respect to ζ equals √3 R₂/2. -/
theorem exponent_derivative_of_first_orbital_is_proportional_to_second (r p2 : ℝ) (hr : 0 < r) (ep2 : p2 = 2 * (3 - 2 * r) * exp (-r) / √3) :
    deriv (fun zs ↦ 2 * (√zs) ^ 3 * exp ((-zs) * r)) 1 = √3 * p2 / 2 := by
  subst ep2
  have hder : HasDerivAt (fun zs ↦ 2 * (√zs) ^ 3 * exp ((-zs) * r)) _ 1 :=
    ((((hasDerivAt_id' _).sqrt (by positivity)).fun_pow 3).const_mul 2).fun_mul ((hasDerivAt_id' _).fun_neg.mul_const r).exp
  rw [hder.deriv]
  field_simp
  ring

/-- Inserting the multipliers lam1 = t1(1 + c)/Nn and lam2 = c/Nn into the Hellmann–Feynman expression for ρ/ζ gives 1 + σ·t1(1 + c)/Nn. -/
theorem inverse_radius_with_multipliers_eliminated (t1 t2 cc Nn lam1 lam2 s rhoC : ℝ) (hne : Nn ≠ 0) (ecc : cc = t2 + t1 ^ 2 / 2)
    (eNn : Nn = 1 + t1 ^ 2 + cc ^ 2) (elam1 : lam1 = t1 * (1 + cc) / Nn)
    (elam2 : lam2 = cc / Nn) (es : s = √(2 / 3)) (erhoC : rhoC = 1 + s * t1 * (1 + cc) / Nn) :
    1 + √(2 / 3) * (t1 + lam1 * (1 + t2 - t1 ^ 2 / 2) - 2 * lam2 * t1 * t2) / 2 = rhoC := by
  subst erhoC es elam2 elam1 eNn ecc
  field_simp
  ring

/-- For positive x and g, the energy function ε at the first-order amplitudes t1 = 3σx/2 and t2 = −3g/2 equals −x² − 3g² + (3/2)gx². -/
theorem energy_function_at_first_order_amplitudes (xa ga : ℝ) (hxa : 0 < xa) (hga : 0 < ga) :
    (-√(2 / 3)) * (1 * xa) * (3 * √(2 / 3) * 1 * xa / 2) + 2 * (1 * ga) * ((-3) * 1 * ga / 2 + (3 * √(2 / 3) * 1 * xa / 2) ^ 2 / 2) = (-xa ^ 2) - 3 * ga ^ 2 + 3 * ga * xa ^ 2 / 2 := by
  field_simp
  rw [Real.sq_sqrt (by positivity)]
  ring

/-- At g = 0 and x > 0, the doubles residual Ω₂ vanishes for t1 = σ(√(1 + 3x²) − 1)/x and t2 = 0. This is stated as 1 + Ω₂ = 1. -/
theorem doubles_residual_vanishes_at_zero_coupling (x s ww tFree : ℝ) (hx : 0 < x) (es : s = √(2 / 3)) (eww : ww = √(1 + 3 * x ^ 2))
    (etFree : tFree = s * (ww - 1) / x) :
    1 + (2 * 0 - √(2 / 3) * (x + 0) * tFree + (4 / 3 - 3 * 0 - ((-√(2 / 3)) * x * tFree + 2 * 0 * (0 + tFree ^ 2 / 2))) * (0 + tFree ^ 2 / 2) - tFree * ((-√(2 / 3)) * x + (2 / 3 - ((-√(2 / 3)) * x * tFree + 2 * 0 * (0 + tFree ^ 2 / 2))) * tFree - √(2 / 3) * (x + 0) * (0 + tFree ^ 2 / 2))) = 1 := by
  subst etFree eww es
  ring

/-- For the zero-coupling energy ε = (2/3)(1 − √(1 + 3x²)) and x > 0, the ratio ρ/ζ = 1 − ½ dε/dx equals 1 + x/√(1 + 3x²). -/
theorem inverse_radius_from_energy_slope_at_zero_coupling (x ww rhoFree : ℝ) (hx : 0 < x) (eww : ww = √(1 + 3 * x ^ 2))
    (erhoFree : rhoFree = 1 + x / ww) :
    1 - deriv (fun x ↦ 2 * (1 - √(1 + 3 * x ^ 2)) / 3) x / 2 = rhoFree := by
  subst erhoFree eww
  have hder : HasDerivAt (fun x ↦ 2 * (1 - √(1 + 3 * x ^ 2)) / 3) _ x :=
    (((((((hasDerivAt_id' _).fun_pow 2).const_mul 3).const_add 1).sqrt (by positivity)).const_sub 1).const_mul 2).div_const 3
  rw [hder.deriv]
  ring

/-- At zero detuning and g > 0, the series of c through g³ and the series of ε through g⁴ satisfy c = ε/(2g). -/
theorem small_coupling_series_satisfy_doubles_energy_relation (g cSer epSer : ℝ) (hg : 0 < g)
    (ecSer : cSer = (-3) * g / 2 - 27 * g ^ 2 / 8 - 171 * g ^ 3 / 32)
    (eepSer : epSer = (-3) * g ^ 2 - 27 * g ^ 3 / 4 - 171 * g ^ 4 / 16) :
    cSer = epSer / (2 * g) := by
  subst eepSer ecSer
  field_simp
  ring

/-- At x = 0 and g > 0, with amplitudes t1 = 0, t2 = −3g/2 and both multipliers zero, the Lagrangian equals −3g². -/
theorem lagrangian_with_first_order_amplitudes_and_zero_multipliers (g L10 : ℝ) (hg : 0 < g)
    (eL10 : L10 = (-√(2 / 3)) * 0 * 0 + 2 * g * ((-3) * g / 2 + 0 ^ 2 / 2) + 0 * ((-√(2 / 3)) * 0 + (2 / 3 - ((-√(2 / 3)) * 0 * 0 + 2 * g * ((-3) * g / 2 + 0 ^ 2 / 2))) * 0 - √(2 / 3) * (0 + g) * ((-3) * g / 2 + 0 ^ 2 / 2)) + 0 * (2 * g - √(2 / 3) * (0 + g) * 0 + (4 / 3 - 3 * g - ((-√(2 / 3)) * 0 * 0 + 2 * g * ((-3) * g / 2 + 0 ^ 2 / 2))) * ((-3) * g / 2 + 0 ^ 2 / 2) - 0 * ((-√(2 / 3)) * 0 + (2 / 3 - ((-√(2 / 3)) * 0 * 0 + 2 * g * ((-3) * g / 2 + 0 ^ 2 / 2))) * 0 - √(2 / 3) * (0 + g) * ((-3) * g / 2 + 0 ^ 2 / 2)))) :
    L10 = (-3) * g ^ 2 := by
  subst eL10
  ring

/-- At x = 0 and g > 0, with t1 = lam1 = 0 and t2 = lam2 = −3g/2, the Lagrangian equals −3g² − (27/4)g³ + (27/4)g⁴. -/
theorem lagrangian_with_first_order_amplitudes_and_multipliers (g L11 : ℝ) (hg : 0 < g)
    (eL11 : L11 = (-√(2 / 3)) * 0 * 0 + 2 * g * ((-3) * g / 2 + 0 ^ 2 / 2) + 0 * ((-√(2 / 3)) * 0 + (2 / 3 - ((-√(2 / 3)) * 0 * 0 + 2 * g * ((-3) * g / 2 + 0 ^ 2 / 2))) * 0 - √(2 / 3) * (0 + g) * ((-3) * g / 2 + 0 ^ 2 / 2)) + (-3) * g / 2 * (2 * g - √(2 / 3) * (0 + g) * 0 + (4 / 3 - 3 * g - ((-√(2 / 3)) * 0 * 0 + 2 * g * ((-3) * g / 2 + 0 ^ 2 / 2))) * ((-3) * g / 2 + 0 ^ 2 / 2) - 0 * ((-√(2 / 3)) * 0 + (2 / 3 - ((-√(2 / 3)) * 0 * 0 + 2 * g * ((-3) * g / 2 + 0 ^ 2 / 2))) * 0 - √(2 / 3) * (0 + g) * ((-3) * g / 2 + 0 ^ 2 / 2)))) :
    L11 = (-3) * g ^ 2 - 27 * g ^ 3 / 4 + 27 * g ^ 4 / 4 := by
  subst eL11
  ring

/-- With singles only (t2 = 0), t1 = 3σx/2 and fixed g > 0, the derivative of the residual Ω₁ with respect to x vanishes at x = 0. This is stated as 1 + dΩ₁/dx = 1. -/
theorem singles_only_residual_has_zero_slope_at_zero_detuning (g : ℝ) (hg : 0 < g) :
    1 + deriv (fun x ↦ (-√(2 / 3)) * x + (2 / 3 - ((-√(2 / 3)) * x * (3 * √(2 / 3) * x / 2) + 2 * g * (0 + (3 * √(2 / 3) * x / 2) ^ 2 / 2))) * (3 * √(2 / 3) * x / 2) - √(2 / 3) * (x + g) * (0 + (3 * √(2 / 3) * x / 2) ^ 2 / 2)) 0 = 1 := by
  have hder : HasDerivAt (fun x ↦ (-√(2 / 3)) * x + (2 / 3 - ((-√(2 / 3)) * x * (3 * √(2 / 3) * x / 2) + 2 * g * (0 + (3 * √(2 / 3) * x / 2) ^ 2 / 2))) * (3 * √(2 / 3) * x / 2) - √(2 / 3) * (x + g) * (0 + (3 * √(2 / 3) * x / 2) ^ 2 / 2)) _ 0 :=
    (((hasDerivAt_id' _).const_mul (-√(2 / 3))).fun_add ((((((hasDerivAt_id' _).const_mul (-√(2 / 3))).fun_mul (((hasDerivAt_id' _).const_mul (3 * √(2 / 3))).div_const 2)).fun_add (((((((hasDerivAt_id' _).const_mul (3 * √(2 / 3))).div_const 2).fun_pow 2).div_const 2).const_add 0).const_mul (2 * g))).const_sub (2 / 3)).fun_mul (((hasDerivAt_id' _).const_mul (3 * √(2 / 3))).div_const 2))).fun_sub ((((hasDerivAt_id' _).add_const g).const_mul (√(2 / 3))).fun_mul ((((((hasDerivAt_id' _).const_mul (3 * √(2 / 3))).div_const 2).fun_pow 2).div_const 2).const_add 0))
  rw [hder.deriv]
  ring

/-- With singles only (t2 = lam2 = 0), t1 = 3σx/2, lam1 = (3σ/2)(1 − 3g)x and fixed g > 0, the Hellmann–Feynman expression for ρ/ζ has derivative 1 − 3g/2 with respect to x at x = 0. -/
theorem singles_only_inverse_radius_slope_at_zero_detuning (g : ℝ) (hg : 0 < g) :
    deriv (fun x ↦ 1 + √(2 / 3) * (3 * √(2 / 3) * x / 2 + 3 * √(2 / 3) * (1 - 3 * g) * x / 2 * (1 + 0 - (3 * √(2 / 3) * x / 2) ^ 2 / 2) - 2 * 0 * (3 * √(2 / 3) * x / 2) * 0) / 2) 0 = 1 - 3 * g / 2 := by
  have hder : HasDerivAt (fun x ↦ 1 + √(2 / 3) * (3 * √(2 / 3) * x / 2 + 3 * √(2 / 3) * (1 - 3 * g) * x / 2 * (1 + 0 - (3 * √(2 / 3) * x / 2) ^ 2 / 2) - 2 * 0 * (3 * √(2 / 3) * x / 2) * 0) / 2) _ 0 :=
    (((((((hasDerivAt_id' _).const_mul (3 * √(2 / 3))).div_const 2).fun_add ((((hasDerivAt_id' _).const_mul (3 * √(2 / 3) * (1 - 3 * g))).div_const 2).fun_mul ((((((hasDerivAt_id' _).const_mul (3 * √(2 / 3))).div_const 2).fun_pow 2).div_const 2).const_sub (1 + 0)))).fun_sub (((((hasDerivAt_id' _).const_mul (3 * √(2 / 3))).div_const 2).const_mul (2 * 0)).mul_const 0)).const_mul (√(2 / 3))).div_const 2).const_add 1
  rw [hder.deriv]
  field_simp
  rw [Real.sq_sqrt (by positivity)]
  ring

end CoupledClusterEnergyAndMeanInverse
